import Mathlib

/-!
# Gain and conversion gain of a pixel source follower

An n-channel source follower buffers a pixel's sense node. Its small-signal gain A, at fixed well and drain potentials, follows from current balance; a1, a2, a3, a4 are the transconductance, body transconductance, output conductance and load conductance.

In the depletion approximation, band bending ψ requires the gate-to-well voltage −vf+ψ+ga·√ψ. Here vf is minus the flat-band voltage, ga the body-effect coefficient, and p1, p2 are two values of ψ.

The saturation current is modelled as IdS = isp·sS²·(1+la·(vd−vs)), with sS = ln(1+exp((rS²−ph−(vs−vb))/(2·ut))) and rS = √ψ. The gate, source, drain and well potentials are vg, vs, vd, vb; isp is the current scale, la the output coefficient, ph the pinch-off offset, ut the thermal voltage and gdsS the output conductance.

Constant capacitances ca and cb join the sense node to fixed potentials and to the source, respectively; w = a2/a1. In the conversion-gain derivative, vb instead denotes A.
-/

open Real

namespace GainAndConversionGainOfA

/-- For positive conductances, the gain a1/(a1+a2+a3+a4) equals 1/(n·(1+δ)), where n = 1+a2/a1 and δ = (a3+a4)/(a1+a2). -/
theorem gain_factors_into_body_and_conductance_losses (a1 a2 a3 a4 : ℝ) (ha1 : 0 < a1) (ha2 : 0 < a2) (ha3 : 0 < a3) (ha4 : 0 < a4) :
    a1 / (a1 + a2 + a3 + a4) = 1 / ((1 + a2 / a1) * (1 + (a3 + a4) / (a1 + a2))) := by
  field_simp
  ring

/-- With all four terminal potentials and all model parameters positive, and 1+la·(vd−vs) nonzero, the derivative of the model current with respect to the drain potential vd is gdsS = la·IdS/(1+la·(vd−vs)). -/
theorem output_conductance_of_saturation_model (vg vs vd vb vf ga ph ut isp la rS sS IdS gdsS : ℝ) (hvg : 0 < vg) (hvs : 0 < vs)
    (hvd : 0 < vd) (hvb : 0 < vb) (hvf : 0 < vf) (hga : 0 < ga) (hph : 0 < ph) (hut : 0 < ut)
    (hisp : 0 < isp) (hla : 0 < la) (hne : 1 + la * (vd - vs) ≠ 0)
    (erS : rS = √(vg - vb + vf + ga ^ 2 / 4) - ga / 2)
    (esS : sS = log (1 + exp ((rS ^ 2 - ph - (vs - vb)) / (2 * ut))))
    (eIdS : IdS = isp * sS ^ 2 * (1 + la * (vd - vs)))
    (egdsS : gdsS = la * IdS / (1 + la * (vd - vs))) :
    deriv (fun vd ↦ isp * (log (1 + exp (((√(vg - vb + vf + ga ^ 2 / 4) - ga / 2) ^ 2 - ph - (vs - vb)) / (2 * ut)))) ^ 2 * (1 + la * (vd - vs))) vd = gdsS := by
  subst egdsS eIdS esS erS
  have hder : HasDerivAt (fun vd ↦ isp * (log (1 + exp (((√(vg - vb + vf + ga ^ 2 / 4) - ga / 2) ^ 2 - ph - (vs - vb)) / (2 * ut)))) ^ 2 * (1 + la * (vd - vs))) _ vd :=
    ((((hasDerivAt_id' _).sub_const vs).const_mul la).const_add 1).const_mul (isp * (log (1 + exp (((√(vg - vb + vf + ga ^ 2 / 4) - ga / 2) ^ 2 - ph - (vs - vb)) / (2 * ut)))) ^ 2)
  rw [hder.deriv]
  field_simp

/-- The gate-to-well voltages that produce the positive band bendings p1 and p2 differ by (p1−p2)·(1+ga/(√p1+√p2)). -/
theorem gate_swing_in_terms_of_band_bending_swing (ga p1 p2 : ℝ) (hga : 0 < ga) (hp1 : 0 < p1) (hp2 : 0 < p2) :
    p1 + ga * √p1 - (p2 + ga * √p2) = (p1 - p2) * (1 + ga / (√p1 + √p2)) := by
  grind

/-- With vb denoting the follower gain, the conversion gain (output step per electron) divided by the elementary charge is vb/(ca+(1−vb)·cb). For positive gain and capacitances and a nonzero denominator, its derivative with respect to vb is (ca+cb)/(ca+(1−vb)·cb)². -/
theorem derivative_of_conversion_gain_with_respect_to_gain (vb ca cb : ℝ) (hvb : 0 < vb) (hca : 0 < ca) (hcb : 0 < cb)
    (hne : ca + (1 - vb) * cb ≠ 0) (hne1 : (ca + (1 - vb) * cb) ^ 2 ≠ 0) :
    deriv (fun vb ↦ vb / (ca + (1 - vb) * cb)) vb = (ca + cb) / (ca + (1 - vb) * cb) ^ 2 := by
  have hder : HasDerivAt (fun vb ↦ vb / (ca + (1 - vb) * cb)) _ vb :=
    (hasDerivAt_id' _).fun_div ((((hasDerivAt_id' _).const_sub 1).mul_const cb).const_add ca) hne
  rw [hder.deriv]
  ring

/-- At the gain A = 1/n, with n = 1+w, the conversion gain divided by the elementary charge, A/(ca+(1−A)·cb), equals 1/((1+w)·ca+w·cb). -/
theorem conversion_gain_at_gain_one_over_n (ca cb w : ℝ) (hca : 0 < ca) (hcb : 0 < cb) (hw : 0 < w)
    (hne : ca + (1 - 1 / (1 + w)) * cb ≠ 0) :
    1 / (1 + w) / (ca + (1 - 1 / (1 + w)) * cb) = 1 / ((1 + w) * ca + w * cb) := by
  grind

end GainAndConversionGainOfA
